import Mathlib

/-!
# Algebra of the tetrahedral polynomial for the two-centre, two-electron exponential integral

Nuclei A and B lie a distance R apart. The master integral f(R) is R times the integral, over two electrons with measure d³r/4π each, of five factors exp(−mr)/r. Their positive exponents m are a1, b1 (electron 1 to A, B), a2, b2 (electron 2 to A, B) and w (between the electrons). The Laplace transform of f is g(t), with t>0. Write hh = a1²+b1²−w², pp = a1²−a2², qq = b1²−b2².

Green's theorem gives three linear equations for u_m = −(∂g/∂m)/m, with m = t, a1, b1. Their symmetric matrix C has rows (2t², t²+pp, t²+qq), (t²+pp, 2a1², hh), (t²+qq, hh, 2b1²). The cofactors of its first column are Mt, Ma, Mb. The tetrahedral polynomial sig is −½ det C; s0, s2, s4 are its coefficients of t⁰, t², t⁴.
-/

open Real

namespace AlgebraOfTheTetrahedralPolynomialFor

/-- The expanded expression for −½ det C equals s0 + t²·s2 + t⁴·s4, with s4 = w² and the stated coefficients s0 and s2, which do not depend on t. -/
theorem tetrahedral_polynomial_in_powers_of_t (a1 b1 a2 b2 w t hh pp qq s0 s2 s4 sig : ℝ) (ha1 : 0 < a1) (hb1 : 0 < b1) (ha2 : 0 < a2)
    (hb2 : 0 < b2) (hw : 0 < w) (ht : 0 < t) (ehh : hh = a1 ^ 2 + b1 ^ 2 - w ^ 2)
    (epp : pp = a1 ^ 2 - a2 ^ 2) (eqq : qq = b1 ^ 2 - b2 ^ 2)
    (es0 : s0 = w ^ 2 * pp * qq + (pp - qq) * (a1 ^ 2 * b2 ^ 2 - b1 ^ 2 * a2 ^ 2))
    (es2 : s2 = w ^ 4 - w ^ 2 * (a1 ^ 2 + b1 ^ 2 + a2 ^ 2 + b2 ^ 2) + (a1 ^ 2 - b1 ^ 2) * (a2 ^ 2 - b2 ^ 2))
    (es4 : s4 = w ^ 2) (esig : sig = s0 + t ^ 2 * s2 + t ^ 4 * s4) :
    t ^ 2 * (hh ^ 2 - 4 * a1 ^ 2 * b1 ^ 2) - hh * (t ^ 2 + pp) * (t ^ 2 + qq) + b1 ^ 2 * (t ^ 2 + pp) ^ 2 + a1 ^ 2 * (t ^ 2 + qq) ^ 2 = sig := by
  subst esig es4 es2 es0 eqq epp ehh
  ring

/-- The coefficients t²+pp, 2a1², hh of u_a1 in the three linear equations, weighted by the cofactors Mt, Ma, Mb, sum to zero. -/
theorem cofactors_cancel_u_a1_coefficient (a1 b1 a2 b2 w t hh pp qq Ma Mb Mt : ℝ) (ha1 : 0 < a1) (hb1 : 0 < b1) (ha2 : 0 < a2)
    (hb2 : 0 < b2) (hw : 0 < w) (ht : 0 < t) (ehh : hh = a1 ^ 2 + b1 ^ 2 - w ^ 2)
    (epp : pp = a1 ^ 2 - a2 ^ 2) (eqq : qq = b1 ^ 2 - b2 ^ 2)
    (eMa : Ma = hh * (t ^ 2 + qq) - 2 * b1 ^ 2 * (t ^ 2 + pp))
    (eMb : Mb = hh * (t ^ 2 + pp) - 2 * a1 ^ 2 * (t ^ 2 + qq))
    (eMt : Mt = 4 * a1 ^ 2 * b1 ^ 2 - hh ^ 2) :
    (t ^ 2 + pp) * Mt + 2 * a1 ^ 2 * Ma = (-hh) * Mb := by
  subst eMt eMb eMa eqq epp ehh
  ring

/-- The coefficients t²+qq, hh, 2b1² of u_b1 in the three linear equations, weighted by the cofactors Mt, Ma, Mb, sum to zero. -/
theorem cofactors_cancel_u_b1_coefficient (a1 b1 a2 b2 w t hh pp qq Ma Mb Mt : ℝ) (ha1 : 0 < a1) (hb1 : 0 < b1) (ha2 : 0 < a2)
    (hb2 : 0 < b2) (hw : 0 < w) (ht : 0 < t) (ehh : hh = a1 ^ 2 + b1 ^ 2 - w ^ 2)
    (epp : pp = a1 ^ 2 - a2 ^ 2) (eqq : qq = b1 ^ 2 - b2 ^ 2)
    (eMa : Ma = hh * (t ^ 2 + qq) - 2 * b1 ^ 2 * (t ^ 2 + pp))
    (eMb : Mb = hh * (t ^ 2 + pp) - 2 * a1 ^ 2 * (t ^ 2 + qq))
    (eMt : Mt = 4 * a1 ^ 2 * b1 ^ 2 - hh ^ 2) :
    (t ^ 2 + qq) * Mt + hh * Ma = (-2) * b1 ^ 2 * Mb := by
  subst eMt eMb eMa eqq epp ehh
  ring

/-- The cofactor Mt = 4a1²b1² − hh² is the product of (a1+b1)² − w² and w² − (a1−b1)². -/
theorem cofactor_mt_factorises_with_a1_plus_b1 (a1 b1 w hh Mt : ℝ) (ha1 : 0 < a1) (hb1 : 0 < b1) (hw : 0 < w)
    (ehh : hh = a1 ^ 2 + b1 ^ 2 - w ^ 2) (eMt : Mt = 4 * a1 ^ 2 * b1 ^ 2 - hh ^ 2) :
    Mt = ((a1 + b1) ^ 2 - w ^ 2) * (w ^ 2 - (a1 - b1) ^ 2) := by
  subst eMt ehh
  ring

/-- The cofactor Mt = 4a1²b1² − hh² is also the product of (w+b1)² − a1² and a1² − (w−b1)². -/
theorem cofactor_mt_factorises_with_w_plus_b1 (a1 b1 w hh Mt : ℝ) (ha1 : 0 < a1) (hb1 : 0 < b1) (hw : 0 < w)
    (ehh : hh = a1 ^ 2 + b1 ^ 2 - w ^ 2) (eMt : Mt = 4 * a1 ^ 2 * b1 ^ 2 - hh ^ 2) :
    Mt = ((w + b1) ^ 2 - a1 ^ 2) * (a1 ^ 2 - (w - b1) ^ 2) := by
  subst eMt ehh
  ring

/-- In the Coulomb limit w = 0, with equal exponents b1 = a1 for electron 1, the expression for the constant coefficient s0 of the tetrahedral polynomial reduces to a1²(a2² − b2²)². -/
theorem s0_in_coulomb_limit_with_equal_exponents (a1 a2 b2 : ℝ) (ha1 : 0 < a1) (ha2 : 0 < a2) (hb2 : 0 < b2) :
    0 ^ 2 * (a1 ^ 2 - a2 ^ 2) * (a1 ^ 2 - b2 ^ 2) + (a1 ^ 2 - a2 ^ 2 - (a1 ^ 2 - b2 ^ 2)) * (a1 ^ 2 * b2 ^ 2 - a1 ^ 2 * a2 ^ 2) = a1 ^ 2 * (a2 ^ 2 - b2 ^ 2) ^ 2 := by
  ring

end AlgebraOfTheTetrahedralPolynomialFor
